import Mathlib

/-!
# United-atom limit of the interatomic potential: steps in bounding the electronic energy

Two fixed point nuclei with charge numbers za and zb (Z = za + zb), a distance x apart, carry Z nonrelativistic electrons in their ground state; atomic units are used. As x → 0 the electronic energy tends to E_UA, that of the neutral united atom of nuclear charge Z. δ is its excess over E_UA, and ΔE is E_UA minus the energies of the two separate neutral atoms. The theorems are algebra and calculus steps in bounding δ and ΔE; all variables are positive reals. r is an electron's distance from nucleus zb, at the origin. In the Hamiltonian identity, real numbers stand for operators: kk for electronic kinetic energy plus electron repulsion, ua and ub for the sums of inverse electron distances from nuclei za and zb respectively. In the ratio of bounds, kk is instead |E_UA|.
-/

open Real

namespace UnitedAtomLimitOfTheInteratomic

/-- With its terms treated as real numbers, the two-centre Hamiltonian equals the mean, with weights za/Z and zb/Z, of two united-atom Hamiltonians with the full charge Z at one nucleus or the other. -/
theorem hamiltonian_eq_weighted_mean_of_united_atoms (za zb kk ua ub : ℝ) (hza : 0 < za) (hzb : 0 < zb) (hkk : 0 < kk) (hua : 0 < ua)
    (hub : 0 < ub) :
    kk - za * ua - zb * ub = za / (za + zb) * (kk - (za + zb) * ua) + zb / (za + zb) * (kk - (za + zb) * ub) := by
  field_simp
  ring

/-- The inverse-square term x/(4r²) minus the Coulomb difference 1/r − 1/x equals the square (x − 2r)² divided by 4r²x. -/
theorem inverse_square_minus_coulomb_difference_eq_square (r x : ℝ) (hr : 0 < r) (hx : 0 < x) :
    x / (4 * r ^ 2) - (1 / r - 1 / x) = (x - 2 * r) ^ 2 / (4 * r ^ 2 * x) := by
  field_simp
  ring

/-- For a radial field of magnitude 1/r, the radial divergence expression (1/r²) d/dr (r² · 1/r) equals 1/r² at every r > 0. -/
theorem radial_divergence_of_inverse_r_eq_inverse_square (r : ℝ) (hr : 0 < r) :
    deriv (fun r ↦ r ^ 2 * (1 / r)) r / r ^ 2 = 1 / r ^ 2 := by
  have hder : HasDerivAt (fun r ↦ r ^ 2 * (1 / r)) _ r :=
    ((hasDerivAt_id' _).fun_pow 2).fun_mul ((hasDerivAt_const _ 1).fun_div (hasDerivAt_id' _) (by positivity))
  rw [hder.deriv]
  field_simp
  ring

/-- The factor 1 − (za² + zb²)/Z², which multiplies E_UA in the upper bound on ΔE, equals 2·za·zb/Z². -/
theorem one_minus_squared_charge_fractions_eq_cross_term (za zb : ℝ) (hza : 0 < za) (hzb : 0 < zb) :
    1 - (za ^ 2 + zb ^ 2) / (za + zb) ^ 2 = 2 * za * zb / (za + zb) ^ 2 := by
  field_simp
  ring

/-- The ratio of 2·za·kk·x, the upper bound on δ, to 2·za·zb·kk/Z², the lower bound on |ΔE|, equals the separation x divided by the length zb/Z². The energy kk = |E_UA| cancels. -/
theorem ratio_of_bounds_independent_of_united_atom_energy (x za zb kk : ℝ) (hx : 0 < x) (hza : 0 < za) (hzb : 0 < zb) (hkk : 0 < kk) :
    2 * za * kk * x / (2 * za * zb * kk / (za + zb) ^ 2) = x / (zb / (za + zb) ^ 2) := by
  field_simp

end UnitedAtomLimitOfTheInteratomic
